import Mathlib

/-!
# Plane shape and vertical repeat distance of a coherent film on a stepped surface

A coherent cubic film grows on a stepped (001) surface. In a spring model, each terrace carries two rigid film columns of Mm layers that can slide vertically. A film plane rises by D from one terrace to the next lower one; srise is the part of this rise between the two columns of one terrace. Kf is the constant of the spring tying each column to the substrate, kl that of each lateral spring between neighbouring points of a film plane. The equilibrium value of srise is a premise.

For the vertical repeat distance, aa is the substrate lattice parameter, ff the misfit relative to aa, so that the unstrained film has lattice parameter aa·(1 + ff), and ro the film's elastic ratio C₁₂/C₁₁. The vertical strain is taken as −2·ro times the in-plane strain, as for a flat terrace with a free top surface.
-/

open Real

namespace PlaneShapeAndVerticalRepeatDistance

/-- For the equilibrium value of srise, half the total rise minus the rise on the terrace equals D·(1 + Kf/(2·kl)) / (2·(2·Mm − 1 + Kf/(2·kl))). -/
theorem half_rise_minus_terrace_rise (Kf kl Mm D srise : ℝ) (hKf : 0 < Kf) (hkl : 0 < kl) (hMm : 0 < Mm) (hD : 0 < D)
    (hne : 2 * Mm - 1 + Kf / (2 * kl) ≠ 0) (hne1 : 2 * (2 * Mm - 1 + Kf / (2 * kl)) ≠ 0)
    (esrise : srise = (Mm - 1) * D / (2 * Mm - 1 + Kf / (2 * kl))) :
    D / 2 - srise = D * (1 + Kf / (2 * kl)) / (2 * (2 * Mm - 1 + Kf / (2 * kl))) := by
  subst esrise
  grind

/-- The vertical repeat distance of the strained film exceeds the substrate lattice parameter by the fraction ff·(1 + 2·ro) of the latter. -/
theorem relative_repeat_difference_from_misfit (aa ff ro : ℝ) (haa : 0 < aa) (hff : 0 < ff) (hro : 0 < ro) :
    (aa * (1 + ff) * (1 - 2 * ro * (aa - aa * (1 + ff)) / (aa * (1 + ff))) - aa) / aa = ff * (1 + 2 * ro) := by
  field_simp
  ring

end PlaneShapeAndVerticalRepeatDistance
